import Mathlib

/-!
# Surface stress in the energy of a layered cantilever

A linearly elastic cantilever with a symmetric layered section has width bx, total thickness hx and axial stiffness Kx. Sections stay plane and normal to the axis. The top and bottom faces carry uniform, strain-independent surface stresses ta and tb; up to a constant, a face's energy per unit area is its surface stress times its strain. At midplane strain e and curvature kap, the top face has strain e − hx·kap/2 and the bottom face e + hx·kap/2. For equal faces, Fx = bx·(ta + tb) is the axial surface force, and the axial energy per unit length is Kx·e²/2 + Fx·e. With a free tip the net axial force vanishes, so the static strain is −Fx/Kx. In the first theorem e1 is the midplane strain e itself; in the second it is the strain measured from the static value, so e = e1 − Fx/Kx.
-/

open Real

namespace SurfaceStressInTheEnergyOf

/-- The surface energy per unit length of the two faces equals an axial term bx·(ta + tb)·e1, proportional to the sum of the surface stresses, plus a bending term −bx·hx·(ta − tb)·kap/2, proportional to their difference. -/
theorem surface_energy_splits_into_axial_and_bending_terms (e1 kap ta tb hx bx : ℝ) (hhx : 0 < hx) (hbx : 0 < bx) :
    bx * (ta * (e1 - hx * kap / 2) + tb * (e1 + hx * kap / 2)) = bx * (ta + tb) * e1 - bx * hx * (ta - tb) * kap / 2 := by
  ring

/-- At midplane strain e1 − Fx/Kx, the elastic plus surface axial energy per unit length equals Kx·e1²/2, the axial energy of a beam without surface stress at strain e1, minus the constant Fx²/(2·Kx). -/
theorem axial_energy_about_static_strain_is_clean_energy_minus_constant (e1 Fx Kx : ℝ) (hKx : 0 < Kx) :
    Kx * (e1 - Fx / Kx) ^ 2 / 2 + Fx * (e1 - Fx / Kx) = Kx * e1 ^ 2 / 2 - Fx ^ 2 / (2 * Kx) := by
  field_simp
  ring

end SurfaceStressInTheEnergyOf
